import Mathlib

/-!
# Strongly reverse-biased p–n junction: carrier densities and the planar depletion layer

A p–n junction of permittivity ε is in a steady state with Boltzmann statistics, fully ionised dopants and no recombination or generation. Its contacts are neutral and block minority carriers. Lengths are in a unit L, densities in a unit N, and the potential u in units of the total drop V; q is the elementary charge and T the temperature.

Then dl = k_BT/(qV), th = exp(−1/dl) and lm = εV/(qNL²). A and D are the acceptor and donor densities; nc and pc are the majority densities at the n and p contacts. The hole density is proportional to exp(−u/dl), and x is position. The variable t stands for u or 1 − u; t·exp(−t/dl) arises in bounding the distance to the limit dl → 0. For a planar junction in that limit, Ws is the depletion width and xp its part on the p side.
-/

open Real

namespace StronglyReverseBiasedPNJunction

/-- For the particular potential u = sin x and the Boltzmann hole profile p = exp(−u/dl), the diffusion and drift terms of the hole current cancel: dl·dp/dx + p·du/dx = 0. -/
theorem boltzmann_hole_current_vanishes_for_sine_potential (x dl : ℝ) (hdl : 0 < dl) :
    dl * deriv (fun x ↦ exp ((-sin x) / dl)) x + exp ((-sin x) / dl) * deriv (fun x ↦ sin x) x = 0 := by
  have hder1 : HasDerivAt (fun x ↦ exp ((-sin x) / dl)) _ x :=
    ((hasDerivAt_id' _).sin.fun_neg.div_const dl).exp
  have hder2 : HasDerivAt (fun x ↦ sin x) _ x :=
    (hasDerivAt_id' _).sin
  rw [hder1.deriv, hder2.deriv]
  field_simp
  ring

/-- The majority densities at the neutral contacts, nc = (D + th·A)/(1 − th²) and pc = (A + th·D)/(1 − th²), add up to (A + D)/(1 − th). -/
theorem sum_of_contact_majority_densities (dl A D th nc pc : ℝ) (hdl : 0 < dl) (hA : 0 < A) (hD : 0 < D) (hne : 1 - th ^ 2 ≠ 0)
    (hne1 : 1 - th ≠ 0) (eth : th = exp ((-1) / dl)) (enc : nc = (D + th * A) / (1 - th ^ 2))
    (epc : pc = (A + th * D) / (1 - th ^ 2)) :
    nc + pc = (A + D) / (1 - th) := by
  subst epc enc eth
  grind

/-- The derivative of t·exp(−t/dl) with respect to t vanishes at t = dl, the scaled thermal voltage. -/
theorem weighted_boltzmann_factor_stationary_at_thermal_voltage (dl : ℝ) (hdl : 0 < dl) :
    deriv (fun t ↦ t * exp ((-t) / dl)) dl = 0 := by
  have hder : HasDerivAt (fun t ↦ t * exp ((-t) / dl)) _ dl :=
    (hasDerivAt_id' _).fun_mul ((hasDerivAt_id' _).fun_neg.div_const dl).exp
  rw [hder.deriv]
  field_simp
  ring

/-- For a planar junction with depletion width Ws = √(2·lm·(1/A + 1/D)) and p-side depth xp = Ws·D/(A + D), the scaled peak field A·xp/lm equals 2/Ws. -/
theorem planar_peak_field_eq_two_div_depletion_width (A D lm Ws xp : ℝ) (hA : 0 < A) (hD : 0 < D) (hlm : 0 < lm)
    (eWs : Ws = √(2 * lm * (1 / A + 1 / D))) (exp : xp = Ws * D / (A + D)) :
    A * xp / lm = 2 / Ws := by
  subst exp eWs
  grind

end StronglyReverseBiasedPNJunction
